import Mathlib

/-!
# Stress updates for a Maxwell material and their steady stresses

A Maxwell material, such as a model of hot SiO₂, has constant shear modulus g and viscosity η, with relaxation time ta = η/g. Strains are small, rotations are absent, and elastic and viscous strain rates add. A deviatoric stress component s then obeys ds/dt + s/ta = 2·g·r, where t is time and r is the rate of the matching deviatoric tensor strain (for shear, half the engineering strain). The steady stress is 2·η·r = 2·g·ta·r.

The rate r is constant during a time step of length d, so the strain increment is r·d; s0 is the stress at the start of the step, t = 0. A wrong update, s ↦ exp(−d/ta)·s + 2·g·r·d, leaves the newly generated stress unrelaxed. The correct update replaces g by the effective modulus g·(ta/d)·(1 − exp(−d/ta)). All variables in the theorems are taken positive.
-/

open Real

namespace StressUpdatesForAMaxwellMaterial

/-- The wrong update leaves the stress 2·g·ta·r·(d/ta)/(1 − exp(−d/ta)) unchanged. This fixed point is 2·η·r times a factor that depends on the step length d. -/
theorem wrong_update_has_step_dependent_fixed_point (g ta d r : ℝ) (hg : 0 < g) (hta : 0 < ta) (hd : 0 < d) (hr : 0 < r)
    (hne : 1 - exp ((-d) / ta) ≠ 0) :
    exp ((-d) / ta) * (2 * g * ta * r * (d / ta) / (1 - exp ((-d) / ta))) + 2 * g * r * d = 2 * g * ta * r * (d / ta) / (1 - exp ((-d) / ta)) := by
  grind

/-- At constant strain rate r, the stress s(t) = s0·exp(−t/ta) + 2·g·r·ta·(1 − exp(−t/ta)) satisfies the Maxwell equation ds/dt + s/ta = 2·g·r for t > 0. -/
theorem exponential_stress_solves_maxwell_equation (g ta r s0 t : ℝ) (hg : 0 < g) (hta : 0 < ta) (hr : 0 < r) (hs0 : 0 < s0) (ht : 0 < t) :
    deriv (fun t ↦ s0 * exp ((-t) / ta) + 2 * g * r * ta * (1 - exp ((-t) / ta))) t + (s0 * exp ((-t) / ta) + 2 * g * r * ta * (1 - exp ((-t) / ta))) / ta = 2 * g * r := by
  have hder : HasDerivAt (fun t ↦ s0 * exp ((-t) / ta) + 2 * g * r * ta * (1 - exp ((-t) / ta))) _ t :=
    (((hasDerivAt_id' _).fun_neg.div_const ta).exp.const_mul s0).fun_add ((((hasDerivAt_id' _).fun_neg.div_const ta).exp.const_sub 1).const_mul (2 * g * r * ta))
  rw [hder.deriv]
  field_simp
  ring

/-- For every step length d > 0, the update with the effective modulus g·(ta/d)·(1 − exp(−d/ta)) leaves the steady stress 2·g·ta·r = 2·η·r unchanged. -/
theorem steady_stress_is_fixed_point_of_correct_update (g ta d r : ℝ) (hg : 0 < g) (hta : 0 < ta) (hd : 0 < d) (hr : 0 < r) :
    exp ((-d) / ta) * 2 * g * ta * r + 2 * (g * (ta / d) * (1 - exp ((-d) / ta))) * r * d = 2 * g * ta * r := by
  field_simp
  ring

end StressUpdatesForAMaxwellMaterial
